import Mathlib

/-!
# Channel boosting in an inhibited vertical memory string

In an inhibited vertical memory string, the word lines rise after precharge and lift the floating channels beneath them. The boosted region has k cells, including the program cell. The program word line rises by the voltage step P, each of the others by the step A. All cells have the same gate-to-channel capacitance Cg and the same capacitance Cs from channel to a fixed potential, and rs = Cg/(Cg + Cs) is the coupling ratio. All channels start at the same potential and float without leakage. The model takes a channel's rise as rs times the mean step of the gates above it: rs · P for the program cell's channel when isolated, rs · (P + (k − 1) · A)/k for the channel shared by the whole region. The isolation gain is the first rise minus the second.
-/

open Real

namespace ChannelBoostingInAnInhibitedVertical

/-- The isolation gain equals the coupling ratio times the difference between the program and pass steps, times one minus the reciprocal of the cell count. -/
theorem isolation_gain_eq_coupling_mul_step_difference (rs P A k : ℝ) (hrs : 0 < rs) (hP : 0 < P) (hA : 0 < A) (hk : 0 < k) :
    rs * P - rs * (P + (k - 1) * A) / k = rs * (P - A) * (1 - 1 / k) := by
  field_simp
  ring

/-- The derivative of the isolation gain with respect to the pass step A, with the program step held fixed, is −rs · (1 − 1/k). -/
theorem deriv_isolation_gain_wrt_pass_step (rs P A k : ℝ) (hrs : 0 < rs) (hP : 0 < P) (hA : 0 < A) (hk : 0 < k) :
    deriv (fun A ↦ rs * P - rs * (P + (k - 1) * A) / k) A = (-rs) * (1 - 1 / k) := by
  have hder : HasDerivAt (fun A ↦ rs * P - rs * (P + (k - 1) * A) / k) _ A :=
    (((((hasDerivAt_id' _).const_mul (k - 1)).const_add P).const_mul rs).div_const k).const_sub (rs * P)
  rw [hder.deriv]
  field_simp

/-- The derivative of the isolation gain with respect to the program step P, with the pass step held fixed, is rs · (1 − 1/k). -/
theorem deriv_isolation_gain_wrt_program_step (rs P A k : ℝ) (hrs : 0 < rs) (hP : 0 < P) (hA : 0 < A) (hk : 0 < k) :
    deriv (fun P ↦ rs * P - rs * (P + (k - 1) * A) / k) P = rs * (1 - 1 / k) := by
  have hder : HasDerivAt (fun P ↦ rs * P - rs * (P + (k - 1) * A) / k) _ P :=
    ((hasDerivAt_id' _).const_mul rs).fun_sub ((((hasDerivAt_id' _).add_const ((k - 1) * A)).const_mul rs).div_const k)
  rw [hder.deriv]
  ring

end ChannelBoostingInAnInhibitedVertical
